import Mathlib

/-!
# Dielectric factors for solvent reorganisation around a dipole in a cavity

A solute in a cavity of relative permittivity 1 changes its dipole moment at constant net charge. The solvent outside is a homogeneous, isotropic, linear dielectric with a fast and a slow polarisation. The slow part keeps its value during the change, and its later relaxation releases the reorganisation energy.

e1 is the solvent's relative permittivity when both parts respond, and e2 the one when only the fast part responds. Where e1 stands alone, it is the solvent permittivity in general. ell is the multipole order of a charge distribution in a spherical cavity. For an ellipsoidal cavity, Ad is the depolarisation factor along the dipole axis: a uniform polarisation P along this axis, filling the cavity shape in vacuum, produces the interior field −Ad·P/ε₀. The shape parameter q is Ad/(1 − Ad).
-/

open Real

namespace DielectricFactorsForSolventReorganisationAround

/-- For a spherical cavity, the dielectric factor of the reaction potential of order ell is (ell + 1)(e1 − 1)/((ell + 1)e1 + ell). Its derivative with respect to the permittivity e1 is (ell + 1)(2 ell + 1)/((ell + 1)e1 + ell)². -/
theorem deriv_sphere_multipole_reaction_factor (ell e1 : ℝ) (hell : 0 < ell) (he1 : 0 < e1) :
    deriv (fun e1 ↦ (ell + 1) * (e1 - 1) / ((ell + 1) * e1 + ell)) e1 = (ell + 1) * (2 * ell + 1) / ((ell + 1) * e1 + ell) ^ 2 := by
  have hder : HasDerivAt (fun e1 ↦ (ell + 1) * (e1 - 1) / ((ell + 1) * e1 + ell)) _ e1 :=
    (((hasDerivAt_id' _).sub_const 1).const_mul (ell + 1)).fun_div (((hasDerivAt_id' _).const_mul (ell + 1)).add_const ell) (by positivity)
  rw [hder.deriv]
  ring

/-- With the depolarisation factor 1/3, the dielectric factor of the reaction field in an ellipsoidal cavity equals the factor 2(e1 − 1)/(2 e1 + 1) of a dipole in a spherical cavity. -/
theorem ellipsoid_reaction_factor_at_one_third_eq_sphere (e1 : ℝ) (he1 : 0 < e1) (hne : e1 + (1 - e1) * (1 / 3) ≠ 0) :
    3 * (1 / 3) * (1 - 1 / 3) * (e1 - 1) / (e1 + (1 - e1) * (1 / 3)) = 2 * (e1 - 1) / (2 * e1 + 1) := by
  grind

/-- The permittivity-dependent fraction of the ellipsoid's reaction field, taken at e1 minus the same fraction at e2, equals e1 − e2 divided by the product of the two denominators. -/
theorem ellipsoid_reaction_factor_difference (e1 e2 Ad : ℝ) (he1 : 0 < e1) (he2 : 0 < e2) (hAd : 0 < Ad)
    (hne : e1 + (1 - e1) * Ad ≠ 0) (hne1 : e2 + (1 - e2) * Ad ≠ 0)
    (hne2 : (e1 + (1 - e1) * Ad) * (e2 + (1 - e2) * Ad) ≠ 0) :
    (e1 - 1) / (e1 + (1 - e1) * Ad) - (e2 - 1) / (e2 + (1 - e2) * Ad) = (e1 - e2) / ((e1 + (1 - e1) * Ad) * (e2 + (1 - e2) * Ad)) := by
  grind

/-- At fixed cavity volume and dipole change, the reorganisation energy depends on shape through the factor q/((e1 + q)(e2 + q)). The derivative of this factor's logarithm with respect to q is (e1 e2 − q²)/(q(e1 + q)(e2 + q)). -/
theorem log_deriv_reorganisation_shape_factor (e1 e2 q : ℝ) (he1 : 0 < e1) (he2 : 0 < e2) (hq : 0 < q) :
    deriv (fun q ↦ log (q / ((e1 + q) * (e2 + q)))) q = (e1 * e2 - q ^ 2) / (q * (e1 + q) * (e2 + q)) := by
  have hder : HasDerivAt (fun q ↦ log (q / ((e1 + q) * (e2 + q)))) _ q :=
    ((hasDerivAt_id' _).fun_div (((hasDerivAt_id' _).const_add e1).fun_mul ((hasDerivAt_id' _).const_add e2)) (by positivity)).log (by positivity)
  rw [hder.deriv]
  field_simp
  ring

end DielectricFactorsForSolventReorganisationAround
